import Mathlib

/-!
# Energy balance and mobility inference in a pin diode

A pin diode carries a steady current. On a four-box mesh, boxes 0 and 3 are contacts at potentials f0 and f3. In boxes 1 and 2, f1, f2 are the electron and g1, g2 the hole quasi-Fermi potentials; s1, s2 are the elementary charge q times each box's total net recombination rate. aij and bij are the electron and hole electric currents from box i to box j, edgen and edgep their edge heats, recheat the recombination heat.

In a reduced model, holes and electrons reach a neutral, undoped middle box over separate edges of length h and cross-section S. Boltzmann statistics hold; both carrier densities are n, the intrinsic density is nn, the electron and hole lifetimes are tn and tp. x is the terminal voltage, y the total edge heat, z the current, t = 2k_BT/q, and Ms = μqS·nn/h with series mobility μ (1/μ = 1/μₙ + 1/μₚ).
-/

open Real

namespace EnergyBalanceAndMobilityInferenceIn

/-- With steady continuity in both interior boxes, the edge heats of electrons and holes plus the recombination heat equal the net electrical power supplied at the two contacts. -/
theorem edge_heat_add_recombination_heat_eq_terminal_power (f0 f1 f2 f3 g1 g2 a01 a02 a12 b01 b02 b12 s1 s2 a13 a23 b13 b23 edgen edgep recheat : ℝ)
    (ea13 : a13 = s1 + a01 - a12) (ea23 : a23 = s2 + a02 + a12)
    (eb13 : b13 = (-s1) + b01 - b12) (eb23 : b23 = (-s2) + b02 + b12)
    (eedgen : edgen = a01 * (f0 - f1) + a02 * (f0 - f2) + a12 * (f1 - f2) + a13 * (f1 - f3) + a23 * (f2 - f3))
    (eedgep : edgep = b01 * (f0 - g1) + b02 * (f0 - g2) + b12 * (g1 - g2) + b13 * (g1 - f3) + b23 * (g2 - f3))
    (erecheat : recheat = s1 * (g1 - f1) + s2 * (g2 - f2)) :
    edgen + edgep + recheat = f0 * (a01 + a02 + b01 + b02) - f3 * (a13 + a23 + b13 + b23) := by
  subst erecheat eedgep eedgen eb23 eb13 ea23 ea13
  ring

/-- For equal electron and hole densities, and both auxiliary densities equal to the intrinsic density, the Shockley–Read–Hall recombination rate is the carrier density minus the intrinsic density, divided by the sum of the two lifetimes. -/
theorem shockley_read_hall_rate_of_equal_densities (n nn tn tp : ℝ) (hn : 0 < n) (hnn : 0 < nn) (htn : 0 < tn) (htp : 0 < tp) :
    (n ^ 2 - nn ^ 2) / (tp * (n + nn) + tn * (n + nn)) = (n - nn) / (tn + tp) := by
  field_simp
  ring

/-- At fixed edge heat and current, the derivative of the logarithm of the inferred series mobility with respect to the terminal voltage is −1/(2k_BT/q). -/
theorem log_mobility_derivative_wrt_terminal_voltage (x y z t Ms : ℝ) (hx : 0 < x) (hy : 0 < y) (hz : 0 < z) (ht : 0 < t)
    (eMs : Ms = z ^ 2 / (exp ((x - y / z) / t) * y)) :
    deriv (fun x ↦ z ^ 2 / (exp ((x - y / z) / t) * y)) x / Ms = (-1) / t := by
  subst eMs
  have hder : HasDerivAt (fun x ↦ z ^ 2 / (exp ((x - y / z) / t) * y)) _ x :=
    (hasDerivAt_const _ (z ^ 2)).fun_div ((((hasDerivAt_id' _).sub_const (y / z)).div_const t).exp.mul_const y) (by positivity)
  rw [hder.deriv]
  field_simp
  ring

/-- At fixed terminal voltage and current, the derivative of the logarithm of the inferred series mobility with respect to the logarithm of the edge heat is the edge voltage (edge heat over current) divided by 2k_BT/q, minus one. -/
theorem log_mobility_derivative_wrt_log_edge_heat (x y z t Ms : ℝ) (hx : 0 < x) (hy : 0 < y) (hz : 0 < z) (ht : 0 < t)
    (eMs : Ms = z ^ 2 / (exp ((x - y / z) / t) * y)) :
    y * deriv (fun y ↦ z ^ 2 / (exp ((x - y / z) / t) * y)) y / Ms = y / z / t - 1 := by
  subst eMs
  have hder : HasDerivAt (fun y ↦ z ^ 2 / (exp ((x - y / z) / t) * y)) _ y :=
    (hasDerivAt_const _ (z ^ 2)).fun_div (((((hasDerivAt_id' _).div_const z).const_sub x).div_const t).exp.fun_mul (hasDerivAt_id' _)) (by positivity)
  rw [hder.deriv]
  field_simp
  ring

end EnergyBalanceAndMobilityInferenceIn
